import Mathlib

/-!
# Induction charging of a conductor near an object at fixed potential

An isolated, initially neutral conducting device lies near an object held at the potential Vs > 0. The device is briefly grounded, isolated again with the object still in place, and the object is then moved. Fields are electrostatic, dielectrics are linear, and no charge leaks from the isolated device. Potentials are measured from ground.

Cm and Cg are the capacitances of the device to the object and to ground at the starting position. Cp and Cq are the corresponding capacitances at a later position of the object. The device has no other capacitance. The variable v is the device potential, so the device charge is Cm·(v − Vs) + Cg·v at the starting position and Cp·(v − Vs) + Cq·v at the later one.
-/

open Real

namespace InductionChargingOfAConductorNear

/-- The device charge at zero potential, with its sign reversed and divided by the derivative of the charge with respect to the device potential, equals Vs·Cm/(Cm + Cg). This quotient is the potential of the neutral device before grounding. -/
theorem neutral_potential_from_charge_and_slope (Cm Cg Vs v : ℝ) (hCm : 0 < Cm) (hCg : 0 < Cg) (hVs : 0 < Vs)
    (hne : deriv (fun v ↦ Cm * (v - Vs) + Cg * v) v ≠ 0) :
    (-(Cm * (0 - Vs) + Cg * 0)) / deriv (fun v ↦ Cm * (v - Vs) + Cg * v) v = Vs * Cm / (Cm + Cg) := by
  have hder : HasDerivAt (fun v ↦ Cm * (v - Vs) + Cg * v) _ v :=
    (((hasDerivAt_id' _).sub_const Vs).const_mul Cm).fun_add ((hasDerivAt_id' _).const_mul Cg)
  rw [hder.deriv]
  ring

/-- With the object at its starting position, the device charge at zero potential is −Cm·Vs. -/
theorem charge_at_zero_potential (Cm Cg Vs : ℝ) (hCm : 0 < Cm) (hCg : 0 < Cg) (hVs : 0 < Vs) :
    Cm * (0 - Vs) + Cg * 0 = (-Cm) * Vs := by
  ring

/-- Take the device charge at the later position minus the retained charge −Cm·Vs: its value at zero potential, with the sign reversed and divided by its derivative with respect to the device potential, equals Vs·(Cp − Cm)/(Cp + Cq). This quotient is the potential of the isolated device at that position of the object. -/
theorem isolated_potential_from_charge_excess_and_slope (Cm Cp Cq Vs v : ℝ) (hCm : 0 < Cm) (hCp : 0 < Cp) (hCq : 0 < Cq) (hVs : 0 < Vs)
    (hne : deriv (fun v ↦ Cp * (v - Vs) + Cq * v + Cm * Vs) v ≠ 0) :
    (-(Cp * (0 - Vs) + Cq * 0 + Cm * Vs)) / deriv (fun v ↦ Cp * (v - Vs) + Cq * v + Cm * Vs) v = Vs * (Cp - Cm) / (Cp + Cq) := by
  have hder : HasDerivAt (fun v ↦ Cp * (v - Vs) + Cq * v + Cm * Vs) _ v :=
    ((((hasDerivAt_id' _).sub_const Vs).const_mul Cp).fun_add ((hasDerivAt_id' _).const_mul Cq)).add_const (Cm * Vs)
  rw [hder.deriv]
  ring

end InductionChargingOfAConductorNear
